import Mathlib

/-!
# Mie multipole frequencies of a sharp jellium sphere

A jellium sphere in vacuum holds Ne electrons in a uniform positive background of radius Rs (the radius of the whole sphere). The premises are a sharp edge, linear response, local undamped electron motion and no retardation; Hartree atomic units are used. At angular frequency w the dielectric function is ε = 1 − wp²/w², where wp = √(3·Ne/Rs³) is the plasma frequency. An applied potential −A·rˡ·Yₗₘ of multipole order l, with r the distance from the centre and Yₗₘ a spherical harmonic, gives the interior potential −B·rˡ·Yₗₘ, where B/A = (2l + 1)/(lε + l + 1). The denominator vanishes at the Mie frequency ωₗ, with ωₗ² = wp²·l/(2l + 1). The dipole mode (l = 1) has frequency √(Ne/Rs³). In the theorems, l and Ne are treated as positive real numbers.
-/

open Real

namespace MieMultipoleFrequenciesOfASharp

/-- For l > 0, the squared ratio of the Mie frequency to the plasma frequency, l/(2l + 1), equals 1/2 − 1/(2(2l + 1)). -/
theorem mie_frequency_ratio_sq_eq_half_sub (l : ℝ) (hl : 0 < l) :
    l / (2 * l + 1) = 1 / 2 - 1 / (2 * (2 * l + 1)) := by
  field_simp
  ring

/-- With ε = 1 − wp²/w², the ratio (2l + 1)/(lε + l + 1) of the interior to the applied potential equals 1/(1 − ωₗ²/w²), where ωₗ² = wp²·l/(2l + 1). Here w, wp and l are positive and both denominators are assumed nonzero. -/
theorem interior_amplitude_ratio_in_terms_of_mie_frequency (w wp l : ℝ) (hw : 0 < w) (hwp : 0 < wp) (hl : 0 < l)
    (hne : l * (1 - wp ^ 2 / w ^ 2) + l + 1 ≠ 0)
    (hne1 : 1 - wp ^ 2 * l / ((2 * l + 1) * w ^ 2) ≠ 0) :
    (2 * l + 1) / (l * (1 - wp ^ 2 / w ^ 2) + l + 1) = 1 / (1 - wp ^ 2 * l / ((2 * l + 1) * w ^ 2)) := by
  field_simp
  ring

/-- At fixed electron number Ne > 0, the sphere radius Rs > 0 times the derivative of the dipole frequency √(Ne/Rs³) with respect to Rs equals −3/2 times that frequency. -/
theorem dipole_frequency_radius_derivative_at_fixed_electron_number (Rs Ne : ℝ) (hRs : 0 < Rs) (hNe : 0 < Ne) :
    Rs * deriv (fun Rs ↦ √(Ne / Rs ^ 3)) Rs = (-3) / 2 * √(Ne / Rs ^ 3) := by
  have hder : HasDerivAt (fun Rs ↦ √(Ne / Rs ^ 3)) _ Rs :=
    ((hasDerivAt_const _ Ne).fun_div ((hasDerivAt_id' _).fun_pow 3) (by positivity)).sqrt (by positivity)
  rw [hder.deriv]
  grind

end MieMultipoleFrequenciesOfASharp
